import Mathlib

/-!
# Oxide charge neutrality level from two gate metals

Metals 1 and 2, with vacuum work functions P1 and P2, contact the same oxide with flat bands. Oxide gap states of constant density D per area and energy are neutral when filled up to the level at depth Cn below the oxide-side vacuum level. Their charge faces the opposite metal charge at distance δ across permittivity ε; k = e²Dδ/ε, with elementary charge e. The balance m − P = k(Cn − m) gives the effective work functions m1 and m2.

F1 and F2 are measured effective work functions, Aq = (P2 − P1) − (F2 − F1), and Cf = (F1·P2 − F2·P1)/Aq is the level depth extracted from them. The symbol t is a common offset of both readings or, with m1 and m2, a built-in rise of the vacuum level from metal to oxide, equal for both metals.
-/

open Real

namespace OxideChargeNeutralityLevelFromTwo

/-- For effective work functions that obey the charge balance, the pinning factor (m2 − m1)/(P2 − P1) equals 1/(1 + k). -/
theorem pinning_factor_from_charge_balance (P1 P2 Cn k m1 m2 : ℝ) (hP1 : 0 < P1) (hP2 : 0 < P2) (hCn : 0 < Cn) (hk : 0 < k)
    (hne : P2 - P1 ≠ 0) (em1 : m1 = (P1 + k * Cn) / (1 + k))
    (em2 : m2 = (P2 + k * Cn) / (1 + k)) :
    (m2 - m1) / (P2 - P1) = 1 / (1 + k) := by
  subst em2 em1
  field_simp
  ring

/-- For effective work functions that obey the charge balance, the two-metal formula returns the depth Cn of the charge neutrality level. -/
theorem two_metal_formula_returns_neutrality_level (P1 P2 Cn k m1 m2 : ℝ) (hP1 : 0 < P1) (hP2 : 0 < P2) (hCn : 0 < Cn) (hk : 0 < k)
    (hne : P2 - P1 - (m2 - m1) ≠ 0) (em1 : m1 = (P1 + k * Cn) / (1 + k))
    (em2 : m2 = (P2 + k * Cn) / (1 + k)) :
    (m1 * P2 - m2 * P1) / (P2 - P1 - (m2 - m1)) = Cn := by
  subst em2 em1
  grind

/-- The derivative of the extracted level depth with respect to the reading F1, with F2, P1 and P2 fixed, is (P2 − Cf)/Aq. -/
theorem deriv_extracted_level_wrt_first_reading (P1 P2 F1 F2 Aq Cf : ℝ) (hP1 : 0 < P1) (hP2 : 0 < P2) (hF1 : 0 < F1) (hF2 : 0 < F2)
    (hne : Aq ≠ 0) (hne1 : P2 - P1 - (F2 - F1) ≠ 0) (eAq : Aq = P2 - P1 - (F2 - F1))
    (eCf : Cf = (F1 * P2 - F2 * P1) / Aq) :
    deriv (fun F1 ↦ (F1 * P2 - F2 * P1) / (P2 - P1 - (F2 - F1))) F1 = (P2 - Cf) / Aq := by
  subst eCf eAq
  have hder : HasDerivAt (fun F1 ↦ (F1 * P2 - F2 * P1) / (P2 - P1 - (F2 - F1))) _ F1 :=
    (((hasDerivAt_id' _).mul_const P2).sub_const (F2 * P1)).fun_div (((hasDerivAt_id' _).const_sub F2).const_sub (P2 - P1)) hne1
  rw [hder.deriv]
  field_simp

/-- The derivative of the extracted level depth with respect to the reading F2, with F1, P1 and P2 fixed, is (Cf − P1)/Aq. -/
theorem deriv_extracted_level_wrt_second_reading (P1 P2 F1 F2 Aq Cf : ℝ) (hP1 : 0 < P1) (hP2 : 0 < P2) (hF1 : 0 < F1) (hF2 : 0 < F2)
    (hne : Aq ≠ 0) (hne1 : P2 - P1 - (F2 - F1) ≠ 0) (eAq : Aq = P2 - P1 - (F2 - F1))
    (eCf : Cf = (F1 * P2 - F2 * P1) / Aq) :
    deriv (fun F2 ↦ (F1 * P2 - F2 * P1) / (P2 - P1 - (F2 - F1))) F2 = (Cf - P1) / Aq := by
  subst eCf eAq
  have hder : HasDerivAt (fun F2 ↦ (F1 * P2 - F2 * P1) / (P2 - P1 - (F2 - F1))) _ F2 :=
    (((hasDerivAt_id' _).mul_const P1).const_sub (F1 * P2)).fun_div (((hasDerivAt_id' _).sub_const F1).const_sub (P2 - P1)) hne1
  rw [hder.deriv]
  field_simp
  ring

/-- Adding the same offset t to both readings changes the extracted level depth by t/(1 − S), where S = (F2 − F1)/(P2 − P1) is the pinning factor. -/
theorem extracted_level_shift_from_common_offset (P1 P2 F1 F2 t Aq Cf : ℝ) (hP1 : 0 < P1) (hP2 : 0 < P2) (hF1 : 0 < F1) (hF2 : 0 < F2)
    (ht : 0 < t) (hne : Aq ≠ 0) (hne1 : P2 - P1 - (F2 + t - (F1 + t)) ≠ 0)
    (hne2 : 1 - (F2 - F1) / (P2 - P1) ≠ 0) (hne3 : P2 - P1 ≠ 0)
    (eAq : Aq = P2 - P1 - (F2 - F1)) (eCf : Cf = (F1 * P2 - F2 * P1) / Aq) :
    ((F1 + t) * P2 - (F2 + t) * P1) / (P2 - P1 - (F2 + t - (F1 + t))) - Cf = t / (1 - (F2 - F1) / (P2 - P1)) := by
  subst eCf eAq
  field_simp
  ring

/-- If a built-in step t raises both effective work functions by t/(1 + k), the two-metal formula returns Cn + t/k. -/
theorem two_metal_formula_with_built_in_step (P1 P2 Cn k t m1 m2 : ℝ) (hP1 : 0 < P1) (hP2 : 0 < P2) (hCn : 0 < Cn) (hk : 0 < k)
    (ht : 0 < t) (hne : P2 - P1 - (m2 + t / (1 + k) - (m1 + t / (1 + k))) ≠ 0)
    (em1 : m1 = (P1 + k * Cn) / (1 + k)) (em2 : m2 = (P2 + k * Cn) / (1 + k)) :
    ((m1 + t / (1 + k)) * P2 - (m2 + t / (1 + k)) * P1) / (P2 - P1 - (m2 + t / (1 + k) - (m1 + t / (1 + k)))) = Cn + t / k := by
  subst em2 em1
  grind

end OxideChargeNeutralityLevelFromTwo
